import Mathlib

/-!
# Voltage, current and apparent capacitance of a gate line across many fins

A transistor gate crossing many fins is modelled as a uniform line of length W, total resistance R and total capacitance C to ac ground. It is driven at y=0 with amplitude V₀ and angular frequency ω, and is open at y=W. With x=y/W and u²=jωRC (j²=−1), the voltage profile is V/V₀ = cosh(u(1−x))/cosh u. By Ohm's law, minus its x-derivative is RI/V₀, where I is the line current; at x=0 this equals RY, with Y the input admittance. The theorems take u real and positive, whereas the physical u is complex.

Writing Y=G+jωCₚ defines the conductance G and the apparent parallel capacitance Cₚ. The relative deficit 1−Cₚ/C is the sum over n≥0 of (2/λₙ²)·s/(1+s), where λₙ=(n+½)π and s=(ωRC)²/λₙ⁴ is positive.
-/

open Real

namespace VoltageCurrentAndApparentCapacitanceOf

/-- For real u > 0, the voltage profile V/V₀ equals 1 at the feed x = 0. -/
theorem voltage_profile_eq_one_at_feed (u : ℝ) (hu : 0 < u) :
    cosh (u * (1 - 0)) / cosh u = 1 := by
  field_simp
  ring

/-- For real u > 0, the x-derivative of the voltage profile vanishes at the open end x = 1. -/
theorem voltage_slope_zero_at_open_end (u : ℝ) (hu : 0 < u) :
    deriv (fun x ↦ cosh (u * (1 - x)) / cosh u) 1 = 0 := by
  have hder : HasDerivAt (fun x ↦ cosh (u * (1 - x)) / cosh u) _ 1 :=
    (((hasDerivAt_id' _).const_sub 1).const_mul u).cosh.div_const (cosh u)
  rw [hder.deriv]
  norm_num

/-- For real u > 0 and x > 0, minus the x-derivative of the voltage profile, the scaled current RI/V₀, equals u·sinh(u(1−x))/cosh u. -/
theorem current_profile_from_voltage_slope (u x : ℝ) (hu : 0 < u) (hx : 0 < x) :
    -deriv (fun x ↦ cosh (u * (1 - x)) / cosh u) x = u * sinh (u * (1 - x)) / cosh u := by
  have hder : HasDerivAt (fun x ↦ cosh (u * (1 - x)) / cosh u) _ x :=
    (((hasDerivAt_id' _).const_sub 1).const_mul u).cosh.div_const (cosh u)
  rw [hder.deriv]
  ring

/-- For real u > 0, minus the x-derivative of the voltage profile at the feed, the scaled input admittance RY, equals u·tanh u. -/
theorem scaled_input_admittance_eq_u_tanh_u (u : ℝ) (hu : 0 < u) :
    -deriv (fun x ↦ cosh (u * (1 - x)) / cosh u) 0 = u * tanh u := by
  have hder : HasDerivAt (fun x ↦ cosh (u * (1 - x)) / cosh u) _ 0 :=
    (((hasDerivAt_id' _).const_sub 1).const_mul u).cosh.div_const (cosh u)
  rw [hder.deriv]
  simp only [Real.sinh_eq, Real.cosh_eq, Real.tanh_eq_sinh_div_cosh]
  field_simp
  ring

/-- For s > 0, the factor s/(1+s) in a term of the capacitance deficit lies below s by exactly s²/(1+s). -/
theorem deficit_factor_gap_to_upper_bound (s : ℝ) (hs : 0 < s) :
    s - s / (1 + s) = s ^ 2 / (1 + s) := by
  field_simp
  ring

/-- For s > 0, the factor s/(1+s) in a term of the capacitance deficit lies above s − s² by exactly s³/(1+s). -/
theorem deficit_factor_gap_to_lower_bound (s : ℝ) (hs : 0 < s) :
    s / (1 + s) - (s - s ^ 2) = s ^ 3 / (1 + s) := by
  field_simp
  ring

end VoltageCurrentAndApparentCapacitanceOf
